import Mathlib

/-!
# Edge slopes of potential modes in a magnetoresistance channel

A uniform conducting sheet with one kind of carrier forms a rectangular channel in a perpendicular magnetic field. Ideal contacts lie at x = 0 and x = L, insulating edges at y = 0 and y = w. The potential is expanded in β, the mobility times the magnetic field. Its first-order coefficient obeys Laplace's equation, vanishes at both contacts and has the prescribed slope −V/L in y at both edges, where V is the applied voltage. It is built from the modes sin(k x) sinh(k (y − w/2)) / (k cosh(k w/2)), each weighted by −4V/(nπL), with n odd and positive.

Here x is the distance from the contact at potential V, y the coordinate across the channel, w the channel width and k the wave number of the mode, nπ/L in the channel. The derivatives are taken with respect to y at fixed x.
-/

open Real

namespace EdgeSlopesOfPotentialModesIn

/-- At the edge y = w, the derivative of the potential mode with respect to y is sin(k x). -/
theorem potential_mode_slope_at_edge_y_eq_w (x k w : ℝ) (hx : 0 < x) (hk : 0 < k) (hw : 0 < w) :
    deriv (fun y ↦ sin (k * x) * sinh (k * (y - w / 2)) / (k * cosh (k * w / 2))) w = sin (k * x) := by
  have hder : HasDerivAt (fun y ↦ sin (k * x) * sinh (k * (y - w / 2)) / (k * cosh (k * w / 2))) _ w :=
    ((((hasDerivAt_id' _).sub_const (w / 2)).const_mul k).sinh.const_mul (sin (k * x))).div_const (k * cosh (k * w / 2))
  rw [hder.deriv]
  field_simp
  ring

/-- At the edge y = 0, the derivative of the potential mode with respect to y is sin(k x). -/
theorem potential_mode_slope_at_edge_y_eq_zero (x k w : ℝ) (hx : 0 < x) (hk : 0 < k) (hw : 0 < w) :
    deriv (fun y ↦ sin (k * x) * sinh (k * (y - w / 2)) / (k * cosh (k * w / 2))) 0 = sin (k * x) := by
  have hder : HasDerivAt (fun y ↦ sin (k * x) * sinh (k * (y - w / 2)) / (k * cosh (k * w / 2))) _ 0 :=
    ((((hasDerivAt_id' _).sub_const (w / 2)).const_mul k).sinh.const_mul (sin (k * x))).div_const (k * cosh (k * w / 2))
  rw [hder.deriv]
  simp only [Real.sinh_eq, Real.cosh_eq, Real.tanh_eq_sinh_div_cosh]
  field_simp
  ring

end EdgeSlopesOfPotentialModesIn
